import Mathlib

/-!
# Angle between flux and density gradient in anisotropic diffusion

Particles diffuse in an anisotropic crystal by Fick's law, J = −D∇n, where J is the flux, n the number density and D a constant, symmetric, positive definite diffusivity tensor. Its eigenvalues are the principal diffusivities D1, D2 and D3, of which D1 is the largest and D3 the smallest. The weights w1, w2 and w3 are the squared components of ∇n along the principal axes, each divided by |∇n|², so they sum to 1. With these weights, m is the mean of the principal diffusivities and qq the mean of their squares. The angle φ between J and −∇n obeys 1/cos²φ = qq/m². Over all directions of the gradient, the largest value of 1/cos²φ is (D1 + D3)²/(4 D1 D3).
-/

open Real

namespace AngleBetweenFluxAndDensityGradient

/-- The mean square diffusivity qq differs from its upper bound (D1 + D3) m − D1 D3 by w2 (D1 − D2)(D2 − D3). -/
theorem mean_sq_diffusivity_bound_gap (D1 D2 D3 w2 w3 w1 m qq : ℝ) (hD1 : 0 < D1) (hD2 : 0 < D2) (hD3 : 0 < D3) (hw2 : 0 < w2)
    (hw3 : 0 < w3) (ew1 : w1 = 1 - w2 - w3) (em : m = w1 * D1 + w2 * D2 + w3 * D3)
    (eqq : qq = w1 * D1 ^ 2 + w2 * D2 ^ 2 + w3 * D3 ^ 2) :
    (D1 + D3) * m - D1 * D3 - qq = w2 * (D1 - D2) * (D2 - D3) := by
  subst eqq em ew1
  ring

/-- The largest value of 1/cos²φ, reduced by 1, equals the square of (D1 − D3)/(2√(D1 D3)), which is the tangent of the largest angle between the flux and the negative density gradient. -/
theorem max_inv_cos_sq_sub_one_eq_tan_sq (D1 D3 : ℝ) (hD1 : 0 < D1) (hD3 : 0 < D3) :
    (D1 + D3) ^ 2 / (4 * D1 * D3) - 1 = ((D1 - D3) / (2 * √(D1 * D3))) ^ 2 := by
  field_simp
  rw [Real.sq_sqrt (by positivity)]
  ring

end AngleBetweenFluxAndDensityGradient
